import Mathlib

/-!
# Site blocking and the logarithmic law of fluorine uptake

A surface with equivalent, independently occupied sites takes up fluorine at constant temperature T and flux, without loss. The coverage θ starts at zero, and the uptake barrier is E₀ + αθ with α > 0. The rate is K0·(1 − θ)ⁿ·exp(−Bθ), where K0 is the initial rate, B = α/(k_B·T), and n is the number of vacant sites an uptake event needs (1 for F, 2 for F₂). The exposure time is tt.

Neglecting the site-blocking factor (1 − θ)ⁿ gives the logarithmic law θ₀ = ln(1 + s)/B, with s = B·K0·tt. Keeping it and expanding in 1/B at fixed s gives the first correction δθ = −(n/B²)·[ln(1 + s) − s/(1 + s)]. The theorems take these two expressions as given and compute derivatives. B, K0, tt and n are positive real numbers, and log is the natural logarithm.
-/

open Real

namespace SiteBlockingAndTheLogarithmicLaw

/-- The derivative of the logarithmic law θ₀ with respect to the exposure time tt is K0/(1 + B·K0·tt). -/
theorem uptake_rate_of_logarithmic_law (B K0 tt : ℝ) (hB : 0 < B) (hK0 : 0 < K0) (htt : 0 < tt) :
    deriv (fun tt ↦ log (1 + B * K0 * tt) / B) tt = K0 / (1 + B * K0 * tt) := by
  have hder : HasDerivAt (fun tt ↦ log (1 + B * K0 * tt) / B) _ tt :=
    ((((hasDerivAt_id' _).const_mul (B * K0)).const_add 1).log (by positivity)).div_const B
  rw [hder.deriv]
  field_simp

/-- The derivative of the logarithmic law θ₀ with respect to the barrier parameter B, at fixed K0 and tt, multiplied by n, equals the first blocking correction δθ. -/
theorem first_correction_eq_n_mul_deriv_in_barrier_parameter (B K0 tt n : ℝ) (hB : 0 < B) (hK0 : 0 < K0) (htt : 0 < tt) (hn : 0 < n) :
    n * deriv (fun B ↦ log (1 + B * K0 * tt) / B) B = (-n) / B ^ 2 * (log (1 + B * K0 * tt) - B * K0 * tt / (1 + B * K0 * tt)) := by
  have hder : HasDerivAt (fun B ↦ log (1 + B * K0 * tt) / B) _ B :=
    (((((hasDerivAt_id' _).mul_const K0).mul_const tt).const_add 1).log (by positivity)).fun_div (hasDerivAt_id' _) (by positivity)
  rw [hder.deriv]
  ring

/-- The slope of the corrected coverage θ₀ + δθ against the logarithm of the exposure time, that is, tt times its derivative with respect to tt, equals S₀ − n·S₀², where S₀ = K0·tt/(1 + B·K0·tt) is the corresponding slope of the logarithmic law. -/
theorem log_time_slope_of_corrected_coverage (B K0 tt n : ℝ) (hB : 0 < B) (hK0 : 0 < K0) (htt : 0 < tt) (hn : 0 < n) :
    tt * deriv (fun tt ↦ log (1 + B * K0 * tt) / B - n / B ^ 2 * (log (1 + B * K0 * tt) - B * K0 * tt / (1 + B * K0 * tt))) tt = K0 * tt / (1 + B * K0 * tt) - n * (K0 * tt / (1 + B * K0 * tt)) ^ 2 := by
  have hder : HasDerivAt (fun tt ↦ log (1 + B * K0 * tt) / B - n / B ^ 2 * (log (1 + B * K0 * tt) - B * K0 * tt / (1 + B * K0 * tt))) _ tt :=
    (((((hasDerivAt_id' _).const_mul (B * K0)).const_add 1).log (by positivity)).div_const B).fun_sub ((((((hasDerivAt_id' _).const_mul (B * K0)).const_add 1).log (by positivity)).fun_sub (((hasDerivAt_id' _).const_mul (B * K0)).fun_div (((hasDerivAt_id' _).const_mul (B * K0)).const_add 1) (by positivity))).const_mul (n / B ^ 2))
  rw [hder.deriv]
  field_simp
  ring

end SiteBlockingAndTheLogarithmicLaw
